import Mathlib

/-!
# Joule heating of a solder joint with temperature-dependent resistance

A constant current Js heats a solder joint. At temperature rise θ above fixed surroundings, its resistance is Rz(1 + al·θ), where Rz is the resistance at θ = 0 and al the temperature coefficient. Heat leaves through two links of combined thermal resistance Rt. For a single temperature and constant heat capacity C, the heat balance in time t is tau·dθ/dt = g/al − (1−g)θ, with gain g = al·Js²·Rz·Rt and time constant tau = C·Rt.

The last theorem lets θ vary with axial position x, measured from mid-height, in a cylinder of height Ls, cross-section A and constant thermal conductivity κ. Its side is insulated, and each end has a link of thermal resistance 2·Rt. Its Biot number is Bs = Ls/(4κA·Rt), and u = √(g·Bs). All parameters are positive.
-/

open Real

namespace JouleHeatingOfASolderJoint

/-- For g ≠ 1, the Joule power Js²·Rz·(1 + al·θ) at the steady root θ = Js²·Rz·Rt/(1 − g) equals Js²·Rz/(1 − g), where g = al·Js²·Rz·Rt. -/
theorem joule_power_at_steady_rise (al Rz Rt Js : ℝ) (hal : 0 < al) (hRz : 0 < Rz) (hRt : 0 < Rt) (hJs : 0 < Js)
    (hne : 1 - al * Js ^ 2 * Rz * Rt ≠ 0) :
    Js ^ 2 * Rz * (1 + al * (Js ^ 2 * Rz * Rt / (1 - al * Js ^ 2 * Rz * Rt))) = Js ^ 2 * Rz / (1 - al * Js ^ 2 * Rz * Rt) := by
  grind

/-- For g ≠ 1, the linear resistance law evaluated at the steady root θ = g/(al·(1 − g)) gives Rz/(1 − g). -/
theorem resistance_at_steady_rise (g al Rz : ℝ) (hg : 0 < g) (hal : 0 < al) (hRz : 0 < Rz) (hne : al * (1 - g) ≠ 0)
    (hne1 : 1 - g ≠ 0) :
    Rz * (1 + al * g / (al * (1 - g))) = Rz / (1 - g) := by
  field_simp
  ring

/-- For g ≠ 1 and t > 0, the temperature rise θ(t) = g/(al·(1 − g))·[1 − exp(−(1 − g)·t/tau)] satisfies the heat balance tau·dθ/dt = g/al − (1 − g)·θ. -/
theorem transient_satisfies_heat_balance (g t tau al : ℝ) (hg : 0 < g) (ht : 0 < t) (htau : 0 < tau) (hal : 0 < al)
    (hne : al * (1 - g) ≠ 0) :
    tau * deriv (fun t ↦ g / (al * (1 - g)) * (1 - exp ((-(1 - g)) * t / tau))) t = g / al - (1 - g) * g / (al * (1 - g)) * (1 - exp ((-(1 - g)) * t / tau)) := by
  have hder : HasDerivAt (fun t ↦ g / (al * (1 - g)) * (1 - exp ((-(1 - g)) * t / tau))) _ t :=
    ((((hasDerivAt_id' _).const_mul (-(1 - g))).div_const tau).exp.const_sub 1).const_mul (g / (al * (1 - g)))
  rw [hder.deriv]
  grind

/-- For g ≠ 1 and t > 0, the temperature rise θ(t) = g/(al·(1 − g))·[1 − exp(−(1 − g)·t/tau)] has the time derivative g/(al·tau)·exp(−(1 − g)·t/tau). -/
theorem heating_rate_of_transient (g t tau al : ℝ) (hg : 0 < g) (ht : 0 < t) (htau : 0 < tau) (hal : 0 < al)
    (hne : al * (1 - g) ≠ 0) :
    deriv (fun t ↦ g / (al * (1 - g)) * (1 - exp ((-(1 - g)) * t / tau))) t = g / (al * tau) * exp ((-(1 - g)) * t / tau) := by
  have hder : HasDerivAt (fun t ↦ g / (al * (1 - g)) * (1 - exp ((-(1 - g)) * t / tau))) _ t :=
    ((((hasDerivAt_id' _).const_mul (-(1 - g))).div_const tau).exp.const_sub 1).const_mul (g / (al * (1 - g)))
  rw [hder.deriv]
  grind

/-- For the profile given by 1 + al·θ(x) = cos(2u·x/Ls)/(cos u − (u/Bs)·sin u), with nonzero denominator, the conducted heat flow −κA·dθ/dx at the end face x = Ls/2 equals the flow θ/(2·Rt) into the link there. Here κA is written as Ls/(4·Bs·Rt). -/
theorem cylinder_profile_balances_heat_flow_at_end_face (al Rt Bs u Ls : ℝ) (hal : 0 < al) (hRt : 0 < Rt) (hBs : 0 < Bs) (hu : 0 < u)
    (hLs : 0 < Ls) (hne : cos u - u * sin u / Bs ≠ 0) :
    (-Ls) / (4 * Bs * Rt) * deriv (fun x ↦ (cos (2 * u * x / Ls) / (cos u - u * sin u / Bs) - 1) / al) (Ls / 2) = (cos u / (cos u - u * sin u / Bs) - 1) / (2 * al * Rt) := by
  have hder : HasDerivAt (fun x ↦ (cos (2 * u * x / Ls) / (cos u - u * sin u / Bs) - 1) / al) _ (Ls / 2) :=
    (((((hasDerivAt_id' _).const_mul (2 * u)).div_const Ls).cos.div_const (cos u - u * sin u / Bs)).sub_const 1).div_const al
  rw [hder.deriv]
  grind

end JouleHeatingOfASolderJoint
